import Mathlib

/-!
# Steam oxidation of silicon: growth during a linear pressure ramp and the balance of stored water

Silicon oxidizes in steam at constant temperature. Water dissolves by Henry's law (solubility S per unit pressure), diffuses through the oxide with diffusivity Dif, and reacts at the silicon interface with first-order rate constant ks. Nn molecules are consumed per oxide volume grown.

The first theorem concerns steady flux, with linear-parabolic length A1 = 2·Dif/ks and parabolic constant per unit pressure b1 = 2·Dif·S/Nn. Pressure rises linearly from pa to pa + dp during ramp time T1. At time t, Qsym is the dose (pressure integrated from 0 to t) and xsym the oxide thickness, initially x0.

The second drops the steady-flux premise and concerns the moment M = ∫₀ʷ y·C dy of the water concentration C at depth y. Here w is the thickness, v its growth rate, Cs the outer-surface concentration, and Cᵢ = Nn·v/ks the interface concentration. The diffusive flux reaching the interface is (ks + v)·Cᵢ.
-/

open Real

namespace SteamOxidationOfSiliconGrowthDuring

/-- With the ramp dose Qsym = pa·t + dp·t²/(2·T1), the thickness xsym = −A1/2 + √((A1/2 + x0)² + b1·Qsym) has time derivative b1·(pa + dp·t/T1)/(A1 + 2·xsym) for t > 0. This is the linear-parabolic growth rate at the instantaneous pressure. -/
theorem ramp_thickness_satisfies_rate_equation (t A1 b1 x0 pa dp T1 Qsym xsym : ℝ) (ht : 0 < t) (hA1 : 0 < A1) (hb1 : 0 < b1)
    (hx0 : 0 < x0) (hpa : 0 < pa) (hdp : 0 < dp) (hT1 : 0 < T1) (hne : A1 + 2 * xsym ≠ 0)
    (eQsym : Qsym = pa * t + dp * t ^ 2 / (2 * T1))
    (exsym : xsym = (-A1) / 2 + √((A1 / 2 + x0) ^ 2 + b1 * Qsym)) :
    deriv (fun t ↦ (-A1) / 2 + √((A1 / 2 + x0) ^ 2 + b1 * (pa * t + dp * t ^ 2 / (2 * T1)))) t = b1 * (pa + dp * t / T1) / (A1 + 2 * xsym) := by
  subst exsym eQsym
  have hder : HasDerivAt (fun t ↦ (-A1) / 2 + √((A1 / 2 + x0) ^ 2 + b1 * (pa * t + dp * t ^ 2 / (2 * T1)))) _ t :=
    ((((((hasDerivAt_id' _).const_mul pa).fun_add ((((hasDerivAt_id' _).fun_pow 2).const_mul dp).div_const (2 * T1))).const_mul b1).const_add ((A1 / 2 + x0) ^ 2)).sqrt (by positivity)).const_add ((-A1) / 2)
  rw [hder.deriv]
  ring

/-- With Cᵢ = Nn·v/ks, the expression w·v·Cᵢ − w·(ks + v)·Cᵢ − Dif·Cᵢ + Dif·Cs for the rate of change of the moment M is algebraically equal to Dif·Cs − Nn·v·(w + Dif/ks). -/
theorem moment_rate_expression_simplifies_with_interface_conditions (w ks Dif Cs Nn v : ℝ) (hw : 0 < w) (hks : 0 < ks) (hDif : 0 < Dif) (hCs : 0 < Cs)
    (hNn : 0 < Nn) (hv : 0 < v) :
    w * v * (Nn * v / ks) - w * (ks + v) * (Nn * v / ks) - Dif * Nn * v / ks + Dif * Cs = Dif * Cs - Nn * v * (w + Dif / ks) := by
  field_simp
  ring

end SteamOxidationOfSiliconGrowthDuring
